import Mathlib

/-!
# The fastest-growth dose in atomic layer deposition

An atomic layer deposition cycle consists of a precursor dose of duration tt and a fixed overhead time t₀. It starts with nₛ free sites per unit area. Molecules arrive with constant flux J, bind only to free sites, with probability s, and never desorb. The co-reactant converts them into solid and frees all sites.

The saturation time is ta = nₛ/(sJ), the reduced dose is u = tt/ta, and the reduced overhead is pp = t₀/ta. The coverage (occupied fraction of sites) is 1−exp(−u). The reduced growth rate (1−exp(−u))/(u+pp) is the thickness grown per elapsed time in units of G/ta, where G is the saturated growth per cycle.

The dose maximising this rate satisfies the optimality condition pp = exp(u)−1−u. In terms of the optimal coverage q = 1−exp(−u), this condition reads pp = q/(1−q)+log(1−q).
-/

open Real

namespace TheFastestGrowthDoseInAtomic

/-- The derivative of the coverage 1 − exp(−tt/ta) with respect to the dose time tt equals the fraction of free sites divided by the saturation time ta. -/
theorem coverage_satisfies_adsorption_rate_law (tt ta : ℝ) (htt : 0 < tt) (hta : 0 < ta) :
    deriv (fun tt ↦ 1 - exp ((-tt) / ta)) tt = (1 - (1 - exp ((-tt) / ta))) / ta := by
  have hder : HasDerivAt (fun tt ↦ 1 - exp ((-tt) / ta)) _ tt :=
    ((hasDerivAt_id' _).fun_neg.div_const ta).exp.const_sub 1
  rw [hder.deriv]
  ring

/-- At fixed reduced overhead pp, the derivative of the reduced growth rate with respect to the reduced dose u is exp(−u)·(1 + u + pp − exp(u))/(u + pp)². -/
theorem reduced_growth_rate_deriv_wrt_dose (u pp : ℝ) (hu : 0 < u) (hpp : 0 < pp) :
    deriv (fun u ↦ (1 - exp (-u)) / (u + pp)) u = exp (-u) * (1 + u + pp - exp u) / (u + pp) ^ 2 := by
  have hder : HasDerivAt (fun u ↦ (1 - exp (-u)) / (u + pp)) _ u :=
    ((hasDerivAt_id' _).fun_neg.exp.const_sub 1).fun_div ((hasDerivAt_id' _).add_const pp) (by positivity)
  rw [hder.deriv]
  simp only [Real.exp_add, Real.exp_sub, Real.exp_neg]
  field_simp
  ring

/-- When the reduced overhead equals exp(u) − 1 − u, as in the optimality condition, the reduced growth rate equals exp(−u), the fraction of sites left free. -/
theorem reduced_rate_eq_free_fraction_at_optimum (u : ℝ) (hu : 0 < u) (hne : u + (exp u - 1 - u) ≠ 0) :
    (1 - exp (-u)) / (u + (exp u - 1 - u)) = exp (-u) := by
  simp only [Real.exp_add, Real.exp_sub, Real.exp_neg]
  field_simp
  ring

/-- The reduced overhead q/(1 − q) + log(1 − q) given by the optimality condition has the derivative q/(1 − q)² with respect to the optimal coverage q. -/
theorem reduced_overhead_deriv_wrt_optimal_coverage (q : ℝ) (hq : 0 < q) (hne : 1 - q ≠ 0) (hne1 : (1 - q) ^ 2 ≠ 0) :
    deriv (fun q ↦ q / (1 - q) + log (1 - q)) q = q / (1 - q) ^ 2 := by
  have hder : HasDerivAt (fun q ↦ q / (1 - q) + log (1 - q)) _ q :=
    ((hasDerivAt_id' _).fun_div ((hasDerivAt_id' _).const_sub 1) hne).fun_add (((hasDerivAt_id' _).const_sub 1).log hne)
  rw [hder.deriv]
  field_simp
  ring

/-- The derivative of the reduced overhead exp(u) − 1 − u with respect to the optimal reduced dose u equals the sum of that dose and that overhead, which is the cycle time in units of ta. -/
theorem reduced_overhead_deriv_wrt_optimal_dose (u : ℝ) (hu : 0 < u) :
    deriv (fun u ↦ exp u - 1 - u) u = u + (exp u - 1 - u) := by
  have hder : HasDerivAt (fun u ↦ exp u - 1 - u) _ u :=
    ((hasDerivAt_id' _).exp.sub_const 1).fun_sub (hasDerivAt_id' _)
  rw [hder.deriv]
  ring

end TheFastestGrowthDoseInAtomic
